import Mathlib

/-!
# Multiphonon decay of an adsorbate vibration: upward and downward rates

A harmonic adsorbate stretch of angular frequency Ω exchanges one quantum with independent thermal bath modes whose frequencies ωᵢ sum to Ω. With Bose occupations nᵢ and zero-temperature rate γ₀, the golden rule gives the downward rate constant kd = γ₀∏(1 + nᵢ) and the upward rate constant ku = γ₀∏nᵢ. The harmonic stretch relaxes at kd − ku. For comparison, a two-level system with upper-level population P1 obeys dP1/dt = −kd·P1 + ku·(1 − P1).

For three bath modes at temperature T, x1, x2, x3 are the reduced energies ħωᵢ/(k_B T), so x1 + x2 + x3 = ħΩ/(k_B T), and o1, o2, o3 are the corresponding occupations nᵢ = 1/(exp(xᵢ) − 1).
-/

open Real

namespace MultiphononDecayOfAnAdsorbateVibration

/-- For a two-level system, the derivative of the net rate −kd·P1 + ku·(1 − P1) with respect to the upper-level population P1 is −(kd + ku). -/
theorem two_level_rate_slope_eq_neg_sum_of_rate_constants (kd ku P1 : ℝ) (hkd : 0 < kd) (hku : 0 < ku) (hP1 : 0 < P1) :
    deriv (fun P1 ↦ (-kd) * P1 + ku * (1 - P1)) P1 = -(kd + ku) := by
  have hder : HasDerivAt (fun P1 ↦ (-kd) * P1 + ku * (1 - P1)) _ P1 :=
    ((hasDerivAt_id' _).const_mul (-kd)).fun_add (((hasDerivAt_id' _).const_sub 1).const_mul ku)
  rw [hder.deriv]
  ring

/-- For three bath modes with Bose occupations, the ratio o1·o2·o3/[(1 + o1)(1 + o2)(1 + o3)], which is the ratio of the upward to the downward rate constant, equals the Boltzmann factor exp(−(x1 + x2 + x3)). -/
theorem three_mode_up_down_ratio_eq_boltzmann_factor (x1 x2 x3 o1 o2 o3 : ℝ) (hx1 : 0 < x1) (hx2 : 0 < x2) (hx3 : 0 < x3)
    (hne : exp x1 - 1 ≠ 0) (hne1 : exp x2 - 1 ≠ 0) (hne2 : exp x3 - 1 ≠ 0)
    (hne3 : (1 + o1) * (1 + o2) * (1 + o3) ≠ 0) (eo1 : o1 = 1 / (exp x1 - 1))
    (eo2 : o2 = 1 / (exp x2 - 1)) (eo3 : o3 = 1 / (exp x3 - 1)) :
    o1 * o2 * o3 / ((1 + o1) * (1 + o2) * (1 + o3)) = exp (-(x1 + x2 + x3)) := by
  subst eo3 eo2 eo1
  simp only [Real.exp_add, Real.exp_sub, Real.exp_neg]
  field_simp
  ring

end MultiphononDecayOfAnAdsorbateVibration
